import Mathlib

/-!
# Lamellar diblock melt in a rigid slit: switching between n and n+1 periods

An incompressible melt of symmetric, strongly stretched AB diblock chains forms lamellae with sharp interfaces of tension γ. The energy per chain at period x is taken as F(x) = Cx² + 2CL³/x (stretching plus interfacial), with C the stretching coefficient and L the preferred bulk period. lam is x/L, and φ(lam) = lam²/3 + 2/(3·lam).

In a rigid slit, s is the wall separation divided by L, and k counts equally spaced A/B interfaces parallel to the walls, so lam = 2s/k. Film energies are per wall area, in units of γ, without wall tensions; the bulk value is 3s. With A at both walls, n periods have k = 2n and energy 2n + s³/n². The switch, where n and n+1 periods have equal energy, lies at s³ = 2n²(n+1)²/(2n+1). The theorems treat all variables as positive reals.
-/

open Real

namespace LamellarDiblockMeltInARigid

/-- The energy per chain at period lam·L, divided by its value at the bulk period L, equals lam²/3 + 2/(3·lam). -/
theorem energy_per_chain_relative_to_bulk (lam C L : ℝ) (hlam : 0 < lam) (hC : 0 < C) (hL : 0 < L) :
    (C * (lam * L) ^ 2 + 2 * C * L ^ 3 / (lam * L)) / (C * L ^ 2 + 2 * C * L ^ 3 / L) = lam ^ 2 / 3 + 2 / (3 * lam) := by
  field_simp
  ring

/-- The excess of the relative energy φ(lam) over its bulk value 1 factorizes as (lam − 1)²(lam + 2)/(3·lam). -/
theorem relative_energy_excess_factorization (lam : ℝ) (hlam : 0 < lam) :
    lam ^ 2 / 3 + 2 / (3 * lam) - 1 = (lam - 1) ^ 2 * (lam + 2) / (3 * lam) := by
  field_simp
  ring

/-- The bulk film energy 3s times the relative energy φ(2s/k) equals the interfacial term k plus the stretching term 4s³/k². -/
theorem film_energy_eq_interface_plus_stretching (k s : ℝ) (hk : 0 < k) (hs : 0 < s) :
    3 * s * ((2 * s / k) ^ 2 / 3 + 2 / (3 * (2 * s / k))) = k + 4 * s ^ 3 / k ^ 2 := by
  field_simp
  ring

/-- The cube of the reduced switching thickness, 2n²(n+1)²/(2n+1), equals m³(1 − 1/(4m²))², where m = n + 1/2 is the midpoint between n and n+1. -/
theorem switching_thickness_cubed_in_terms_of_midpoint (n : ℝ) (hn : 0 < n) :
    2 * n ^ 2 * (n + 1) ^ 2 / (2 * n + 1) = (n + 1 / 2) ^ 3 * (1 - 1 / (4 * (n + 1 / 2) ^ 2)) ^ 2 := by
  field_simp
  ring

/-- For n periods at the switching thickness, the interfacial term 2n and the stretching term 2(n+1)²/(2n+1) add up to (6n² + 6n + 2)/(2n+1). -/
theorem film_energy_at_switch_as_single_fraction (n : ℝ) (hn : 0 < n) :
    2 * n + 2 * (n + 1) ^ 2 / (2 * n + 1) = (6 * n ^ 2 + 6 * n + 2) / (2 * n + 1) := by
  field_simp
  ring

end LamellarDiblockMeltInARigid
